import Mathlib

/-!
# Gradient force and hidden momentum of a constant magnetic dipole

To first order in external fields E and B, a small neutral current loop with moment μ, mass M and centre-of-energy velocity V obeys M dV/dt = ∇(μ·B) − (1/c²) d(μ×E)/dt, where μ×E/c² is its hidden momentum. The theorems compare these terms for constant μ in two given fields. Throughout, t is time, z a Cartesian coordinate and cc the speed of light.

The first is a plane wave of unit amplitude and wavenumber kk, with E_x = cos(kk(z − cc·t)) and B_y = E_x/cc. Here m2 and m3 are the y and z components of μ.

In the second, a charge q moves at speed vv along the z axis of a thin toroidal coil. A turn at distance ss from the axis has azimuthal moment m2. Omitting the factor q/(4πε₀), the radial Coulomb field is E_s = ss/(ss² + (z − vv·t)²)^(3/2), and B_θ = vv·E_s/cc².
-/

open Real

namespace GradientForceAndHiddenMomentumOf

/-- For a constant dipole in the plane wave, the y component of ∇(μ·B) − (1/c²) ∂(μ×E)/∂t, with the gradient term zero and (μ×E)_y = m3·E_x, equals m3 ∂B_y/∂z, the y component of (μ·∇)B. -/
theorem plane_wave_transverse_force_eq_directional_derivative (t z kk cc m3 : ℝ) (hkk : 0 < kk) (hcc : 0 < cc) (hm3 : 0 < m3) :
    0 - deriv (fun t ↦ m3 * cos (kk * (z - cc * t))) t / cc ^ 2 = m3 * deriv (fun z ↦ cos (kk * (z - cc * t)) / cc) z := by
  have hder1 : HasDerivAt (fun t ↦ m3 * cos (kk * (z - cc * t))) _ t :=
    ((((hasDerivAt_id' _).const_mul cc).const_sub z).const_mul kk).cos.const_mul m3
  have hder2 : HasDerivAt (fun z ↦ cos (kk * (z - cc * t)) / cc) _ z :=
    (((hasDerivAt_id' _).sub_const (cc * t)).const_mul kk).cos.div_const cc
  rw [hder1.deriv, hder2.deriv]
  field_simp
  ring

/-- Along the direction of propagation of the plane wave, the gradient force ∂(m2·B_y)/∂z on a constant dipole equals the rate of change of its hidden momentum component −m2·E_x/cc². -/
theorem plane_wave_longitudinal_gradient_force_eq_hidden_momentum_rate (t z kk cc m2 : ℝ) (hkk : 0 < kk) (hcc : 0 < cc) (hm2 : 0 < m2) :
    deriv (fun z ↦ m2 * (cos (kk * (z - cc * t)) / cc)) z = deriv (fun t ↦ (-m2) * cos (kk * (z - cc * t))) t / cc ^ 2 := by
  have hder1 : HasDerivAt (fun z ↦ m2 * (cos (kk * (z - cc * t)) / cc)) _ z :=
    ((((hasDerivAt_id' _).sub_const (cc * t)).const_mul kk).cos.div_const cc).const_mul m2
  have hder2 : HasDerivAt (fun t ↦ (-m2) * cos (kk * (z - cc * t))) _ t :=
    ((((hasDerivAt_id' _).const_mul cc).const_sub z).const_mul kk).cos.const_mul (-m2)
  rw [hder1.deriv, hder2.deriv]
  field_simp

/-- For a turn of constant moment in the field of a charge moving uniformly along the coil's axis, the axial gradient force ∂(m2·B_θ)/∂z equals the rate of change of the axial hidden momentum −m2·E_s/cc². The two terms thus cancel in the axial equation of motion. -/
theorem moving_charge_axial_gradient_force_eq_hidden_momentum_rate (t z cc m2 ss vv : ℝ) (hcc : 0 < cc) (hm2 : 0 < m2) (hss : 0 < ss) (hvv : 0 < vv)
    (hne : (√(ss ^ 2 + (z - vv * t) ^ 2)) ^ 3 ≠ 0) :
    deriv (fun z ↦ m2 * vv * (ss / (√(ss ^ 2 + (z - vv * t) ^ 2)) ^ 3) / cc ^ 2) z = deriv (fun t ↦ (-m2) * (ss / (√(ss ^ 2 + (z - vv * t) ^ 2)) ^ 3)) t / cc ^ 2 := by
  have hder1 : HasDerivAt (fun z ↦ m2 * vv * (ss / (√(ss ^ 2 + (z - vv * t) ^ 2)) ^ 3) / cc ^ 2) _ z :=
    (((hasDerivAt_const _ ss).fun_div ((((((hasDerivAt_id' _).sub_const (vv * t)).fun_pow 2).const_add (ss ^ 2)).sqrt (by positivity)).fun_pow 3) hne).const_mul (m2 * vv)).div_const (cc ^ 2)
  have hder2 : HasDerivAt (fun t ↦ (-m2) * (ss / (√(ss ^ 2 + (z - vv * t) ^ 2)) ^ 3)) _ t :=
    ((hasDerivAt_const _ ss).fun_div (((((((hasDerivAt_id' _).const_mul vv).const_sub z).fun_pow 2).const_add (ss ^ 2)).sqrt (by positivity)).fun_pow 3) hne).const_mul (-m2)
  rw [hder1.deriv, hder2.deriv]
  ring

end GradientForceAndHiddenMomentumOf
